import Mathlib

/-!
# Carbon gain of a silicon melt from the SiO–CO loop

In Czochralski growth, oxygen from the silica crucible enters the silicon melt. A fraction ee of all oxygen entering the melt evaporates as SiO, a fraction aa of this SiO reacts with hot graphite to give CO, and a fraction bb of this CO dissolves in the melt, bringing in one carbon and one oxygen atom per molecule. The returned oxygen meets the same three fractions, which do not depend on the amounts in circulation. The loop fraction is q = ee·aa·bb. For q < 1, the carbon gain, meaning the mean number of carbon atoms that enter the melt through this loop per oxygen atom from the crucible, is q/(1 − q).
-/

open Real

namespace CarbonGainOfASiliconMelt

/-- The derivative of the carbon gain q/(1 − q) with respect to the loop fraction q is 1/(1 − q)². -/
theorem deriv_carbon_gain_wrt_loop_fraction (q : ℝ) (hq : 0 < q) (hne : 1 - q ≠ 0) (hne1 : (1 - q) ^ 2 ≠ 0) :
    deriv (fun q ↦ q / (1 - q)) q = 1 / (1 - q) ^ 2 := by
  have hder : HasDerivAt (fun q ↦ q / (1 - q)) _ q :=
    (hasDerivAt_id' _).fun_div ((hasDerivAt_id' _).const_sub 1) hne
  rw [hder.deriv]
  ring

/-- At fixed ee and aa, the derivative of the logarithm of the carbon gain with respect to the dissolved CO fraction bb, multiplied by bb, equals 1/(1 − ee·aa·bb). -/
theorem log_sensitivity_of_carbon_gain_to_dissolved_fraction (ee aa bb : ℝ) (hee : 0 < ee) (haa : 0 < aa) (hbb : 0 < bb) (hne : 1 - ee * aa * bb ≠ 0) :
    bb * deriv (fun bb ↦ log (ee * aa * bb / (1 - ee * aa * bb))) bb = 1 / (1 - ee * aa * bb) := by
  have hder : HasDerivAt (fun bb ↦ log (ee * aa * bb / (1 - ee * aa * bb))) _ bb :=
    (((hasDerivAt_id' _).const_mul (ee * aa)).fun_div (((hasDerivAt_id' _).const_mul (ee * aa)).const_sub 1) hne).log (by positivity)
  rw [hder.deriv]
  field_simp
  ring

end CarbonGainOfASiliconMelt
